import Mathlib

/-!
# Sideband cooling in the rotating-wave approximation: steady occupation and a physicality determinant

An optical mode (energy decay rate kap, into vacuum) cools a mechanical mode (energy decay rate gam, bath occupation n) on the red sideband, with linearised coupling g in the rotating-wave approximation; kap, gam, n, g are positive. The cooling rate Gs obeys 1/Gs = 1/kap + (kap + gam)/(4g²), etas = gam/(gam + Gs) is the effective transmissivity, and Ns = 2n + 1.

The steady covariance matrix σ (vacuum: identity 𝟙) has optical block nua·𝟙, mechanical block nub·𝟙 and optical–mechanical block chis·J, where J = ((0, 1), (−1, 0)). Its entries are taken as premises: nub = etas·Ns + 1 − etas, nua = 1 + Gs(nub − 1)/kap, chis = −Gs(nub − 1)/(2g). A mode's occupation is (trace of its block − 2)/4. Physical states satisfy σ + iΩ ≥ 0, with Ω = J ⊕ J; diagonalising J splits σ + iΩ into two 2×2 blocks.
-/

open Real

namespace SidebandCoolingInTheRotatingWave

/-- The steady mechanical occupation (2·nub − 2)/4 equals the bath occupation n multiplied by etas = gam/(gam + Gs). -/
theorem mechanical_occupation_eq_transmissivity_mul_bath_occupation (gam kap g n Gs etas Ns nub : ℝ) (hgam : 0 < gam) (hkap : 0 < kap) (hg : 0 < g)
    (hn : 0 < n) (eGs : Gs = 1 / (1 / kap + (kap + gam) / (4 * g ^ 2)))
    (eetas : etas = gam / (gam + Gs)) (eNs : Ns = 2 * n + 1)
    (enub : nub = etas * Ns + 1 - etas) :
    (2 * nub - 2) / 4 = etas * n := by
  subst enub eNs eetas eGs
  ring

/-- For the given steady-state entries, the determinant (nua − 1)(nub − 1) − chis² of one 2×2 block of σ + iΩ equals (Gs/kap)·(nub − 1)²·(1 − kap·Gs/(4g²)). -/
theorem physicality_block_determinant_factorization (gam kap g n Gs Ns etas nub chis nua : ℝ) (hgam : 0 < gam) (hkap : 0 < kap) (hg : 0 < g)
    (hn : 0 < n) (eGs : Gs = 1 / (1 / kap + (kap + gam) / (4 * g ^ 2)))
    (eNs : Ns = 2 * n + 1) (eetas : etas = gam / (gam + Gs))
    (enub : nub = etas * Ns + 1 - etas) (echis : chis = (-Gs) * (nub - 1) / (2 * g))
    (enua : nua = 1 + Gs * (nub - 1) / kap) :
    (nua - 1) * (nub - 1) - chis ^ 2 = Gs / kap * (nub - 1) ^ 2 * (1 - kap * Gs / (4 * g ^ 2)) := by
  subst enua echis enub eetas eNs eGs
  field_simp
  ring

end SidebandCoolingInTheRotatingWave
